import Mathlib

/-!
# Boron diffusion in silica with water vapour: pressure exponent and sensitivities

Boron in silica is either bound or in a mobile complex with one hydroxyl. The two populations are in exchange equilibrium, and the uniform free hydroxyl concentration is s√(pressure), set by water vapour.

In the first theorem, pp is the water vapour pressure and kk = K s, with K the capture rate constant divided by the release rate constant. Thus kk·√pp is the complexed-to-bound ratio of boron.

For two pressures p₁ and p₂, g = √(p₂/p₁), and v is the complexed-to-bound ratio at p₁. An excess is the effective diffusivity minus that of bound boron.

In theorems containing X0, the symbols X0, X1 and X2 are the effective diffusivities without water, at p₁ and at p₂. In theorems containing ww, X1 and X2 are the excesses at p₁ and p₂, and ww is the weight of 1/X1 in the linear interpolation of the reciprocal excess at a third pressure.
-/

open Real

namespace BoronDiffusionInSilicaWithWater

/-- The local exponent of the complexed fraction of boron in the water vapour pressure is 1/2 divided by one plus the complexed-to-bound ratio. -/
theorem local_pressure_exponent_of_complexed_fraction (pp kk : ℝ) (hpp : 0 < pp) (hkk : 0 < kk) :
    pp * deriv (fun pp ↦ log (kk * √pp / (1 + kk * √pp))) pp = 1 / (2 * (1 + kk * √pp)) := by
  have hder : HasDerivAt (fun pp ↦ log (kk * √pp / (1 + kk * √pp))) _ pp :=
    ((((hasDerivAt_id' _).sqrt (by positivity)).const_mul kk).fun_div ((((hasDerivAt_id' _).sqrt (by positivity)).const_mul kk).const_add 1) (by positivity)).log (by positivity)
  rw [hder.deriv]
  field_simp
  rw [Real.sq_sqrt (by positivity)]
  ring

/-- The ratio of the excess at p₂ to the excess at p₁ has the derivative −g(g − 1)/(1 + g v)² with respect to the complexed-to-bound ratio v at p₁. -/
theorem deriv_excess_ratio_wrt_complexed_to_bound_ratio (g v : ℝ) (hg : 0 < g) (hv : 0 < v) :
    deriv (fun v ↦ g * (1 + v) / (1 + g * v)) v = (-g) * (g - 1) / (1 + g * v) ^ 2 := by
  have hder : HasDerivAt (fun v ↦ g * (1 + v) / (1 + g * v)) _ v :=
    (((hasDerivAt_id' _).const_add 1).const_mul g).fun_div (((hasDerivAt_id' _).const_mul g).const_add 1) (by positivity)
  rw [hder.deriv]
  ring

/-- This gives the derivative, with respect to the effective diffusivity at p₁, of the diffusivity of the complex minus that of bound boron, as inferred from the three effective diffusivities. -/
theorem deriv_inferred_diffusivity_difference_wrt_diffusivity_at_p1 (X0 X1 X2 g : ℝ) (hX0 : 0 < X0) (hX1 : 0 < X1) (hX2 : 0 < X2) (hg : 0 < g)
    (hne : g * (X1 - X0) - (X2 - X0) ≠ 0) (hne1 : (g * (X1 - X0) - (X2 - X0)) ^ 2 ≠ 0) :
    deriv (fun X1 ↦ (g - 1) * (X1 - X0) * (X2 - X0) / (g * (X1 - X0) - (X2 - X0))) X1 = (-(g - 1)) * (X2 - X0) ^ 2 / (g * (X1 - X0) - (X2 - X0)) ^ 2 := by
  have hder : HasDerivAt (fun X1 ↦ (g - 1) * (X1 - X0) * (X2 - X0) / (g * (X1 - X0) - (X2 - X0))) _ X1 :=
    ((((hasDerivAt_id' _).sub_const X0).const_mul (g - 1)).mul_const (X2 - X0)).fun_div ((((hasDerivAt_id' _).sub_const X0).const_mul g).sub_const (X2 - X0)) hne
  rw [hder.deriv]
  ring

/-- This gives the derivative of the same inferred diffusivity difference with respect to the effective diffusivity at p₂. -/
theorem deriv_inferred_diffusivity_difference_wrt_diffusivity_at_p2 (X0 X1 X2 g : ℝ) (hX0 : 0 < X0) (hX1 : 0 < X1) (hX2 : 0 < X2) (hg : 0 < g)
    (hne : g * (X1 - X0) - (X2 - X0) ≠ 0) (hne1 : (g * (X1 - X0) - (X2 - X0)) ^ 2 ≠ 0) :
    deriv (fun X2 ↦ (g - 1) * (X1 - X0) * (X2 - X0) / (g * (X1 - X0) - (X2 - X0))) X2 = g * (g - 1) * (X1 - X0) ^ 2 / (g * (X1 - X0) - (X2 - X0)) ^ 2 := by
  have hder : HasDerivAt (fun X2 ↦ (g - 1) * (X1 - X0) * (X2 - X0) / (g * (X1 - X0) - (X2 - X0))) _ X2 :=
    (((hasDerivAt_id' _).sub_const X0).const_mul ((g - 1) * (X1 - X0))).fun_div (((hasDerivAt_id' _).sub_const X0).const_sub (g * (X1 - X0))) hne
  rw [hder.deriv]
  ring

/-- This gives the derivative, with respect to the effective diffusivity at p₁, of the complexed-to-bound ratio at p₁, as inferred from the three effective diffusivities. -/
theorem deriv_inferred_complexed_to_bound_ratio_wrt_diffusivity_at_p1 (X0 X1 X2 g : ℝ) (hX0 : 0 < X0) (hX1 : 0 < X1) (hX2 : 0 < X2) (hg : 0 < g)
    (hne : g * (X2 - X1) ≠ 0) (hne1 : g * (X2 - X1) ^ 2 ≠ 0) :
    deriv (fun X1 ↦ (g * (X1 - X0) - (X2 - X0)) / (g * (X2 - X1))) X1 = (g - 1) * (X2 - X0) / (g * (X2 - X1) ^ 2) := by
  have hder : HasDerivAt (fun X1 ↦ (g * (X1 - X0) - (X2 - X0)) / (g * (X2 - X1))) _ X1 :=
    ((((hasDerivAt_id' _).sub_const X0).const_mul g).sub_const (X2 - X0)).fun_div (((hasDerivAt_id' _).const_sub X2).const_mul g) hne
  rw [hder.deriv]
  field_simp
  ring

/-- This gives the derivative of the same inferred complexed-to-bound ratio at p₁ with respect to the effective diffusivity at p₂. -/
theorem deriv_inferred_complexed_to_bound_ratio_wrt_diffusivity_at_p2 (X0 X1 X2 g : ℝ) (hX0 : 0 < X0) (hX1 : 0 < X1) (hX2 : 0 < X2) (hg : 0 < g)
    (hne : g * (X2 - X1) ≠ 0) (hne1 : g * (X2 - X1) ^ 2 ≠ 0) :
    deriv (fun X2 ↦ (g * (X1 - X0) - (X2 - X0)) / (g * (X2 - X1))) X2 = (-(g - 1)) * (X1 - X0) / (g * (X2 - X1) ^ 2) := by
  have hder : HasDerivAt (fun X2 ↦ (g * (X1 - X0) - (X2 - X0)) / (g * (X2 - X1))) _ X2 :=
    (((hasDerivAt_id' _).sub_const X0).const_sub (g * (X1 - X0))).fun_div (((hasDerivAt_id' _).sub_const X1).const_mul g) hne
  rw [hder.deriv]
  field_simp
  ring

/-- The derivative of the interpolated excess with respect to the excess at p₁ is ww times the square of the interpolated excess divided by the excess at p₁. -/
theorem deriv_interpolated_excess_wrt_excess_at_p1 (X1 X2 ww : ℝ) (hX1 : 0 < X1) (hX2 : 0 < X2) (hww : 0 < ww)
    (hne : ww / X1 + (1 - ww) / X2 ≠ 0) :
    deriv (fun X1 ↦ 1 / (ww / X1 + (1 - ww) / X2)) X1 = ww * (1 / (ww / X1 + (1 - ww) / X2) / X1) ^ 2 := by
  have hder : HasDerivAt (fun X1 ↦ 1 / (ww / X1 + (1 - ww) / X2)) _ X1 :=
    (hasDerivAt_const _ 1).fun_div (((hasDerivAt_const _ ww).fun_div (hasDerivAt_id' _) (by positivity)).add_const ((1 - ww) / X2)) hne
  rw [hder.deriv]
  field_simp
  ring

/-- The derivative of the interpolated excess with respect to the excess at p₂ is 1 − ww times the square of the interpolated excess divided by the excess at p₂. -/
theorem deriv_interpolated_excess_wrt_excess_at_p2 (X1 X2 ww : ℝ) (hX1 : 0 < X1) (hX2 : 0 < X2) (hww : 0 < ww)
    (hne : ww / X1 + (1 - ww) / X2 ≠ 0) :
    deriv (fun X2 ↦ 1 / (ww / X1 + (1 - ww) / X2)) X2 = (1 - ww) * (1 / (ww / X1 + (1 - ww) / X2) / X2) ^ 2 := by
  have hder : HasDerivAt (fun X2 ↦ 1 / (ww / X1 + (1 - ww) / X2)) _ X2 :=
    (hasDerivAt_const _ 1).fun_div (((hasDerivAt_const _ (1 - ww)).fun_div (hasDerivAt_id' _) (by positivity)).const_add (ww / X1)) hne
  rw [hder.deriv]
  field_simp
  ring

end BoronDiffusionInSilicaWithWater
